import Mathlib

/-!
# Power balance and differential resistance of an n-well resistor model

An n-well resistor in avalanche injection is fed by a constant source voltage vsrc through a resistance Rs. The voltage across its terminals is vv, the conduction current is ii, and ff is the static voltage belonging to that current. A constant capacitance C lies across the terminals, and the current builds up with a delay described by a coefficient L. The premises are C·dvv/dt = (vsrc − vv)/Rs − ii and L·dii/dt = vv − ff.

For the static characteristic, a model is assumed: F(I) = ka·I/(1 + (I/I₁)²) + kb·I, with the current I, a constant current I₁ and constant resistances ka and kb. The variable u is I/I₁, so that F/I₁ = ka·u/(1 + u²) + kb·u. The derivative of F/I₁ with respect to u is the slope dF/dI.
-/

open Real

namespace PowerBalanceAndDifferentialResistanceOf

/-- The terminal voltage times the current into the capacitance, plus the conduction current times the excess of the terminal voltage over the static voltage, equals vsrc²/(4·Rs) − (vv − vsrc/2)²/Rs − ii·ff. -/
theorem capacitance_and_build_up_power_eq_completed_square (Rs vv ii vsrc ff : ℝ) (hRs : 0 < Rs) (hvv : 0 < vv) (hii : 0 < ii) (hvsrc : 0 < vsrc)
    (hff : 0 < ff) :
    vv * ((vsrc - vv) / Rs - ii) + ii * (vv - ff) = vsrc ^ 2 / (4 * Rs) - (vv - vsrc / 2) ^ 2 / Rs - ii * ff := by
  ring

/-- For the model characteristic at positive current, the derivative of F/I₁ with respect to u is kb + ka·(1 − u²)/(1 + u²)². -/
theorem deriv_scaled_static_voltage (u ka kb : ℝ) (hu : 0 < u) (hka : 0 < ka) (hkb : 0 < kb) :
    deriv (fun u ↦ ka * u / (1 + u ^ 2) + kb * u) u = kb + ka * (1 - u ^ 2) / (1 + u ^ 2) ^ 2 := by
  have hder : HasDerivAt (fun u ↦ ka * u / (1 + u ^ 2) + kb * u) _ u :=
    (((hasDerivAt_id' _).const_mul ka).fun_div (((hasDerivAt_id' _).fun_pow 2).const_add 1) (by positivity)).fun_add ((hasDerivAt_id' _).const_mul kb)
  rw [hder.deriv]
  ring

end PowerBalanceAndDifferentialResistanceOf
